import Mathlib

/-!
# Vacancy loops and voids: energy per added vacancy and scaled growth rates

In an elastically isotropic crystal, circular prismatic vacancy loops or gas-free spherical voids ripen by exchanging vacancies through quasi-steady diffusion. A loop of radius r holds πr²·bs/os vacancies and has the energy ms·bs²·r·(log(8r/rc) − 1)/(2w), a form for rc much smaller than r. Here ms is the shear modulus, bs the length of the Burgers vector, os the atomic volume, rc the core parameter and w one minus Poisson's ratio.

In the growth laws, u is the radius of a loop or void divided by the mean radius. The scaled growth rate is du/dt up to a positive factor independent of u. The loop law neglects the variation of the logarithm with loop size. The size distribution has its scaled form, in which growth of the mean radius contributes −u/4 for loops and −4u/27 for voids.
-/

open Real

namespace VacancyLoopsAndVoidsEnergyPer

/-- The derivative of the loop energy with respect to the radius, divided by the number of vacancies added per unit of radius, equals ms·bs·os·log(8r/rc)/(4π·w·r). -/
theorem loop_energy_per_added_vacancy (r ms bs os rc w : ℝ) (hr : 0 < r) (hms : 0 < ms) (hbs : 0 < bs) (hos : 0 < os)
    (hrc : 0 < rc) (hw : 0 < w) :
    deriv (fun r ↦ ms * bs ^ 2 * r * (log (8 * r / rc) - 1) / (2 * w)) r / (2 * π * r * bs / os) = ms * bs * os * log (8 * r / rc) / (4 * π * w * r) := by
  have hder : HasDerivAt (fun r ↦ ms * bs ^ 2 * r * (log (8 * r / rc) - 1) / (2 * w)) _ r :=
    (((hasDerivAt_id' _).const_mul (ms * bs ^ 2)).fun_mul (((((hasDerivAt_id' _).const_mul 8).div_const rc).log (by positivity)).sub_const 1)).div_const (2 * w)
  rw [hder.deriv]
  field_simp
  ring

/-- For loops, the scaled growth rate 1 − 1/u − u/4 equals −(2 − u)²/(4u) at every positive u. -/
theorem loop_scaled_growth_rate_factored (u : ℝ) (hu : 0 < u) :
    1 - 1 / u - u / 4 = (-(2 - u) ^ 2) / (4 * u) := by
  field_simp
  ring

/-- For voids, the scaled growth rate (u − 1)/u² − 4u/27 equals −(3 − 2u)²(u + 3)/(27u²) at every positive u. -/
theorem void_scaled_growth_rate_factored (u : ℝ) (hu : 0 < u) :
    (u - 1) / u ^ 2 - 4 * u / 27 = (-(3 - 2 * u) ^ 2) * (u + 3) / (27 * u ^ 2) := by
  field_simp
  ring

end VacancyLoopsAndVoidsEnergyPer
